import Mathlib

/-!
# Optical spring, optical damping and the self-oscillation threshold in cavity optomechanics

A laser-driven cavity mode (energy decay rate ka) couples to a mechanical mode (angular frequency Om, energy decay rate Ga). The dynamics are linearized and noise-free; g is the single-photon coupling times √(photon number), and De is the laser frequency minus the statically shifted cavity frequency.

The weak-coupling approximation evaluates the light's response at Om and treats the frequency shift (optical spring) and damping to first order. Gopt is the resulting optical addition to the energy decay rate. With Dd = De²+ka²/4, S0 = 2g²De/Dd is the static spring and tau = ka/Dd the delay.

W2 = (ka·Om²+Ga·Dd)/(ka+Ga) is the squared angular frequency at the self-oscillation threshold (De > 0), without the weak-coupling approximation. With M(ω) = (Dd−ω²)²+ka²ω², MOm = M(Om) and Mth = M(√W2). The expressions for damping, corrections and threshold are taken as given.
-/

open Real

namespace OpticalSpringOpticalDampingAndThe

/-- The weak-coupling optical damping, a difference of two Lorentzians in De + Om and De − Om, equals −4g²·De·ka·Om/MOm. -/
theorem optical_damping_over_common_denominator (Om ka g De Gopt MOm : ℝ) (hOm : 0 < Om) (hka : 0 < ka) (hg : 0 < g)
    (hne : ka ^ 2 / 4 + (De + Om) ^ 2 ≠ 0) (hne1 : ka ^ 2 / 4 + (De - Om) ^ 2 ≠ 0)
    (hne2 : MOm ≠ 0)
    (eGopt : Gopt = g ^ 2 * ka * (1 / (ka ^ 2 / 4 + (De + Om) ^ 2) - 1 / (ka ^ 2 / 4 + (De - Om) ^ 2)))
    (eMOm : MOm = (De ^ 2 + ka ^ 2 / 4 - Om ^ 2) ^ 2 + ka ^ 2 * Om ^ 2) :
    Gopt = (-4) * g ^ 2 * De * ka * Om / MOm := by
  subst eMOm eGopt
  field_simp
  ring

/-- The derivative of the weak-coupling optical damping with respect to the mechanical frequency Om, at fixed g, De and ka, equals −2·S0·tau at Om = 0. -/
theorem optical_damping_slope_at_zero_frequency (ka g De Dd S0 tau : ℝ) (hka : 0 < ka) (hg : 0 < g) (hne : Dd ≠ 0)
    (hne1 : ka ^ 2 / 4 + (De + 0) ^ 2 ≠ 0) (hne2 : ka ^ 2 / 4 + (De - 0) ^ 2 ≠ 0)
    (eDd : Dd = De ^ 2 + ka ^ 2 / 4) (eS0 : S0 = 2 * g ^ 2 * De / Dd) (etau : tau = ka / Dd) :
    deriv (fun Om ↦ g ^ 2 * ka * (1 / (ka ^ 2 / 4 + (De + Om) ^ 2) - 1 / (ka ^ 2 / 4 + (De - Om) ^ 2))) 0 = (-2) * S0 * tau := by
  subst etau eS0 eDd
  have hder : HasDerivAt (fun Om ↦ g ^ 2 * ka * (1 / (ka ^ 2 / 4 + (De + Om) ^ 2) - 1 / (ka ^ 2 / 4 + (De - Om) ^ 2))) _ 0 :=
    (((hasDerivAt_const _ 1).fun_div ((((hasDerivAt_id' _).const_add De).fun_pow 2).const_add (ka ^ 2 / 4)) (by positivity)).fun_sub ((hasDerivAt_const _ 1).fun_div ((((hasDerivAt_id' _).const_sub De).fun_pow 2).const_add (ka ^ 2 / 4)) (by positivity))).const_mul (g ^ 2 * ka)
  rw [hder.deriv]
  grind

/-- At De = −ka/2, the expression −S0/(2·Om), which is the leading fractional correction to the weak-coupling optical spring for Om ≪ ka, equals g²/(ka·Om). -/
theorem fractional_spring_correction_at_half_linewidth_red_detuning (Om ka g : ℝ) (hOm : 0 < Om) (hka : 0 < ka) (hg : 0 < g)
    (hne : ((-ka) / 2) ^ 2 + ka ^ 2 / 4 ≠ 0) :
    (-(2 * g ^ 2 * ((-ka) / 2) / (((-ka) / 2) ^ 2 + ka ^ 2 / 4))) / (2 * Om) = g ^ 2 / (ka * Om) := by
  field_simp
  ring

/-- At De = −ka/2, the expression 2·S0·Om·(3·Dd − 2·ka²)/Dd², which is the leading fractional correction to the weak-coupling optical damping for Om ≪ ka with Ga neglected, equals 8g²·Om/ka³. -/
theorem fractional_damping_correction_at_half_linewidth_red_detuning (Om ka g : ℝ) (hOm : 0 < Om) (hka : 0 < ka) (hg : 0 < g)
    (hne : (((-ka) / 2) ^ 2 + ka ^ 2 / 4) ^ 2 ≠ 0) (hne1 : ((-ka) / 2) ^ 2 + ka ^ 2 / 4 ≠ 0) :
    2 * (2 * g ^ 2 * ((-ka) / 2) / (((-ka) / 2) ^ 2 + ka ^ 2 / 4)) * Om * (3 * (((-ka) / 2) ^ 2 + ka ^ 2 / 4) - 2 * ka ^ 2) / (((-ka) / 2) ^ 2 + ka ^ 2 / 4) ^ 2 = 8 * g ^ 2 * Om / ka ^ 3 := by
  field_simp
  ring

/-- The squared frequency at the self-oscillation threshold minus the squared bare mechanical frequency equals Ga·(Dd − Om²)/(ka + Ga). -/
theorem squared_frequency_shift_at_threshold (Om ka Ga De Dd W2 : ℝ) (hOm : 0 < Om) (hka : 0 < ka) (hGa : 0 < Ga)
    (eDd : Dd = De ^ 2 + ka ^ 2 / 4) (eW2 : W2 = (ka * Om ^ 2 + Ga * Dd) / (ka + Ga)) :
    W2 - Om ^ 2 = Ga * (Dd - Om ^ 2) / (ka + Ga) := by
  subst eW2 eDd
  field_simp
  ring

/-- At De = Om, the weak-coupling threshold value MOm/(Om·De·ka²) of the cooperativity 4g²/(ka·Ga) equals 1 + ka²/(16·Om²). -/
theorem weak_coupling_threshold_cooperativity_on_blue_sideband (Om ka : ℝ) (hOm : 0 < Om) (hka : 0 < ka) :
    ((Om ^ 2 + ka ^ 2 / 4 - Om ^ 2) ^ 2 + ka ^ 2 * Om ^ 2) / (Om ^ 2 * ka ^ 2) = 1 + ka ^ 2 / (16 * Om ^ 2) := by
  field_simp
  ring

/-- The denominator M of the optical damping, taken at the threshold frequency, minus its value at the bare mechanical frequency equals (W2 − Om²)(W2 + Om² + ka² − 2·Dd). -/
theorem damping_denominator_difference_at_threshold_factorizes (Om ka Ga De Dd MOm W2 Mth : ℝ) (hOm : 0 < Om) (hka : 0 < ka) (hGa : 0 < Ga)
    (eDd : Dd = De ^ 2 + ka ^ 2 / 4)
    (eMOm : MOm = (De ^ 2 + ka ^ 2 / 4 - Om ^ 2) ^ 2 + ka ^ 2 * Om ^ 2)
    (eW2 : W2 = (ka * Om ^ 2 + Ga * Dd) / (ka + Ga))
    (eMth : Mth = (Dd - W2) ^ 2 + ka ^ 2 * W2) :
    Mth - MOm = (W2 - Om ^ 2) * (W2 + Om ^ 2 + ka ^ 2 - 2 * Dd) := by
  subst eMth eW2 eMOm eDd
  ring

end OpticalSpringOpticalDampingAndThe
